import Mathlib

/-!
# Edge correction to the apparent diffusivity of a block absorbing moisture

A dry block of thickness L, length a and width b absorbs moisture through all six faces, held at constant surface concentration. Diffusion is Fickian with constant, isotropic diffusivity D. Let s = √t, with t the time. At short times a sheet of thickness ℓ has fractional uptake 4s√(D/π)/ℓ. The block's fractional uptake m is taken as given: 1 − m is the product of (1 − sheet uptake) for ℓ = L, a, b. The symbol slope is dm/ds at s = 0. Interpreting this slope as that of a wide sheet of thickness L gives the apparent diffusivity D_app = D(1 + L/a + L/b)².

For a cube, g is the sheet uptake at the weighing time, so m = 1 − (1 − g)³. A single weighing, converted with the sheet formula, gives the diffusivity 9D(1 − g + g²/3)².
-/

open Real

namespace EdgeCorrectionToTheApparentDiffusivity

/-- The derivative of the block's short-time fractional uptake with respect to s = √t, at s = 0, equals 4√(D/π)(1/L + 1/a + 1/b). -/
theorem initial_uptake_slope (D L a b slope : ℝ) (hD : 0 < D) (hL : 0 < L) (ha : 0 < a) (hb : 0 < b)
    (eslope : slope = deriv (fun s ↦ 1 - (1 - 4 * s * √(D / π) / L) * (1 - 4 * s * √(D / π) / a) * (1 - 4 * s * √(D / π) / b)) 0) :
    slope = 4 * √(D / π) * (1 / L + 1 / a + 1 / b) := by
  subst eslope
  have hder : HasDerivAt (fun s ↦ 1 - (1 - 4 * s * √(D / π) / L) * (1 - 4 * s * √(D / π) / a) * (1 - 4 * s * √(D / π) / b)) _ 0 :=
    (((((((hasDerivAt_id' _).const_mul 4).mul_const (√(D / π))).div_const L).const_sub 1).fun_mul (((((hasDerivAt_id' _).const_mul 4).mul_const (√(D / π))).div_const a).const_sub 1)).fun_mul (((((hasDerivAt_id' _).const_mul 4).mul_const (√(D / π))).div_const b).const_sub 1)).const_sub 1
  rw [hder.deriv]
  ring

/-- With surface area A = 2(La + Lb + ab) and volume V = Lab, the expression D(LA/2V)² equals the apparent diffusivity D(1 + L/a + L/b)². -/
theorem apparent_diffusivity_area_volume_form (D L a b : ℝ) (hD : 0 < D) (hL : 0 < L) (ha : 0 < a) (hb : 0 < b) :
    D * (L * 2 * (L * a + L * b + a * b) / (2 * L * a * b)) ^ 2 = D * (1 + L / a + L / b) ^ 2 := by
  field_simp
  ring

/-- At fixed D, a and b, the local exponent of the apparent diffusivity in the thickness, L·∂(ln D_app)/∂L, equals 2(L/a + L/b)/(1 + L/a + L/b). -/
theorem apparent_diffusivity_thickness_exponent (D L a b : ℝ) (hD : 0 < D) (hL : 0 < L) (ha : 0 < a) (hb : 0 < b) :
    L * deriv (fun L ↦ log (D * (1 + L / a + L / b) ^ 2)) L = 2 * (L / a + L / b) / (1 + L / a + L / b) := by
  have hder : HasDerivAt (fun L ↦ log (D * (1 + L / a + L / b) ^ 2)) _ L :=
    ((((((hasDerivAt_id' _).div_const a).const_add 1).fun_add ((hasDerivAt_id' _).div_const b)).fun_pow 2).const_mul D).log (by positivity)
  rw [hder.deriv]
  grind

/-- At fixed D, L and b, the local exponent of the apparent diffusivity in the length, a·∂(ln D_app)/∂a, equals −2(L/a)/(1 + L/a + L/b). -/
theorem apparent_diffusivity_length_exponent (D L a b : ℝ) (hD : 0 < D) (hL : 0 < L) (ha : 0 < a) (hb : 0 < b) :
    a * deriv (fun a ↦ log (D * (1 + L / a + L / b) ^ 2)) a = (-2) * (L / a) / (1 + L / a + L / b) := by
  have hder : HasDerivAt (fun a ↦ log (D * (1 + L / a + L / b) ^ 2)) _ a :=
    ((((((hasDerivAt_const _ L).fun_div (hasDerivAt_id' _) (by positivity)).const_add 1).add_const (L / b)).fun_pow 2).const_mul D).log (by positivity)
  rw [hder.deriv]
  grind

/-- The factor (1 − g + g²/3)², which multiplies 9D in the diffusivity read from a single weighing of a cube, expands to 1 − 2g + 5g²/3 − 2g³/3 + g⁴/9. -/
theorem cube_single_weighing_factor_expansion (g : ℝ) (hg : 0 < g) :
    (1 - g + g ^ 2 / 3) ^ 2 = 1 - 2 * g + 5 * g ^ 2 / 3 - 2 * g ^ 3 / 3 + g ^ 4 / 9 := by
  ring

end EdgeCorrectionToTheApparentDiffusivity
